import Mathlib

/-!
# Deliverable capacity of a Langmuir adsorbent as a function of binding strength

A vessel of Langmuir adsorbent (equivalent, independent, singly occupied sites) is filled with an ideal gas to pressure pa and emptied to pressure pb, with both states in equilibrium at the same temperature. At pressure P the occupancy is θ = kP/(1 + kP), where k is the Langmuir constant. The delivered fraction of the saturation capacity is η = θ₁ − θ₂ (filled minus emptied).

In the isosteric-heat theorem, t is the temperature, ps the standard pressure, x = θ/(1 − θ), u = ΔS°/R and y = Q/R. Here R is the gas constant, and the adsorption entropy ΔS° and heat of adsorption Q are constant. With k = exp(u + y/t)/ps, the equilibrium pressure is x·ps·exp(−u − y/t).

Elsewhere s = √(pa/pb) and x = k·√(pa·pb), so θ₁ = sx/(1 + sx) and θ₂ = x/(s + x).
-/

open Real

namespace DeliverableCapacityOfALangmuirAdsorbent

/-- At fixed occupancy, t² times the temperature derivative of the logarithm of the equilibrium pressure equals y = Q/R. -/
theorem isosteric_heat_eq_heat_of_adsorption (ps x t u y : ℝ) (hps : 0 < ps) (hx : 0 < x) (ht : 0 < t) :
    t ^ 2 * deriv (fun t ↦ log (x * ps * exp ((-u) - y / t))) t = y := by
  have hder : HasDerivAt (fun t ↦ log (x * ps * exp ((-u) - y / t))) _ t :=
    ((((hasDerivAt_const _ y).fun_div (hasDerivAt_id' _) (by positivity)).const_sub (-u)).exp.const_mul (x * ps)).log (by positivity)
  rw [hder.deriv]
  field_simp
  ring

/-- The difference between the Langmuir occupancies at pressures pa and pb equals k(pa − pb)/(1 + k(pa + pb) + k²·pa·pb). -/
theorem delivered_fraction_over_common_denominator (k pa pb : ℝ) (hk : 0 < k) (hpa : 0 < pa) (hpb : 0 < pb) :
    k * pa / (1 + k * pa) - k * pb / (1 + k * pb) = k * (pa - pb) / (1 + k * (pa + pb) + k ^ 2 * pa * pb) := by
  field_simp
  ring

/-- At fixed pressures, the derivative of the delivered fraction with respect to the Langmuir constant k is (pa − pb)(1 − k²·pa·pb)/((1 + k·pa)(1 + k·pb))². -/
theorem deriv_delivered_fraction_wrt_langmuir_constant (k pa pb : ℝ) (hk : 0 < k) (hpa : 0 < pa) (hpb : 0 < pb) :
    deriv (fun k ↦ k * pa / (1 + k * pa) - k * pb / (1 + k * pb)) k = (pa - pb) * (1 - k ^ 2 * pa * pb) / ((1 + k * pa) * (1 + k * pb)) ^ 2 := by
  have hder : HasDerivAt (fun k ↦ k * pa / (1 + k * pa) - k * pb / (1 + k * pb)) _ k :=
    (((hasDerivAt_id' _).mul_const pa).fun_div (((hasDerivAt_id' _).mul_const pa).const_add 1) (by positivity)).fun_sub (((hasDerivAt_id' _).mul_const pb).fun_div (((hasDerivAt_id' _).mul_const pb).const_add 1) (by positivity))
  rw [hder.deriv]
  field_simp
  ring

/-- In the dimensionless variables s and x, the delivered fraction equals (s² − 1)/((s + 1)² + s(x − 1)²/x). -/
theorem delivered_fraction_completed_square_form (s x : ℝ) (hs : 0 < s) (hx : 0 < x) (hne : (s + 1) ^ 2 + s * (x - 1) ^ 2 / x ≠ 0) :
    s * x / (1 + s * x) - x / (s + x) = (s ^ 2 - 1) / ((s + 1) ^ 2 + s * (x - 1) ^ 2 / x) := by
  field_simp
  ring

/-- At fixed s, the derivative of the delivered fraction with respect to ln x, written as x·dη/dx, equals (θ₁ − θ₂)(1 − θ₁ − θ₂). -/
theorem deriv_delivered_fraction_wrt_log_binding_strength (s x : ℝ) (hs : 0 < s) (hx : 0 < x) :
    x * deriv (fun x ↦ s * x / (1 + s * x) - x / (s + x)) x = (s * x / (1 + s * x) - x / (s + x)) * (1 - s * x / (1 + s * x) - x / (s + x)) := by
  have hder : HasDerivAt (fun x ↦ s * x / (1 + s * x) - x / (s + x)) _ x :=
    (((hasDerivAt_id' _).const_mul s).fun_div (((hasDerivAt_id' _).const_mul s).const_add 1) (by positivity)).fun_sub ((hasDerivAt_id' _).fun_div ((hasDerivAt_id' _).const_add s) (by positivity))
  rw [hder.deriv]
  field_simp
  ring

/-- The share θ₂/θ₁ of the adsorbed charge that stays in the emptied vessel has the derivative (s² − 1)/(s(s + x)²) with respect to x at fixed s. -/
theorem deriv_residual_share_wrt_binding_strength (s x : ℝ) (hs : 0 < s) (hx : 0 < x) :
    deriv (fun x ↦ x / (s + x) / (s * x / (1 + s * x))) x = (s ^ 2 - 1) / (s * (s + x) ^ 2) := by
  have hder : HasDerivAt (fun x ↦ x / (s + x) / (s * x / (1 + s * x))) _ x :=
    ((hasDerivAt_id' _).fun_div ((hasDerivAt_id' _).const_add s) (by positivity)).fun_div (((hasDerivAt_id' _).const_mul s).fun_div (((hasDerivAt_id' _).const_mul s).const_add 1) (by positivity)) (by positivity)
  rw [hder.deriv]
  field_simp
  ring

end DeliverableCapacityOfALangmuirAdsorbent
